import Mathlib

/-!
# Vapour composition and pressure of a ligand-scrambled liquid

A liquid of complexes MAₖBₘ₋ₖ, with m ligands per metal atom, is in random ligand-exchange equilibrium. Liquid and vapour are ideal, and the logarithms of the pure species' vapour pressures are linear in k, running from P_B (MBₘ) to P_A (MAₘ). Let x be the fraction of A among the liquid's ligands, and g = (P_A/P_B)^(1/m).

The following relations are taken as given. The total pressure is P = [x·P_A^(1/m) + (1−x)·P_B^(1/m)]^m = P_B·[1+(g−1)x]^m. The fraction of A among the vapour's ligands is y = gx/[1+(g−1)x]. Withdrawing equilibrium vapour at constant temperature gives dx/d(ln N) = y−x, where N is the amount of liquid.

At temperature t, P_A^(1/m) = a·exp(−EA/(m·t)) and P_B^(1/m) = b·exp(−EB/(m·t)). Here a and b are constant prefactors, and EA and EB are the molar vaporisation enthalpies of MAₘ and MBₘ, assumed constant, divided by the gas constant R.
-/

open Real

namespace VapourCompositionAndPressureOfA

/-- The ratio of A to B ligands in the vapour, y/(1 − y), is g times the ratio x/(1 − x) in the liquid, so g is the relative volatility of the two ligands. -/
theorem vapour_ligand_ratio_eq_relative_volatility_mul_liquid_ratio (x g : ℝ) (hx : 0 < x) (hg : 0 < g) (hne : 1 - g * x / (1 + (g - 1) * x) ≠ 0)
    (hne1 : 1 + (g - 1) * x ≠ 0) (hne2 : 1 - x ≠ 0) :
    g * x / (1 + (g - 1) * x) / (1 - g * x / (1 + (g - 1) * x)) = g * x / (1 - x) := by
  grind

/-- The ligand fractions of vapour and liquid differ by y − x = (g − 1)x(1 − x)/[1 + (g − 1)x]. -/
theorem vapour_minus_liquid_ligand_fraction (x g : ℝ) (hx : 0 < x) (hg : 0 < g) (hne : 1 + (g - 1) * x ≠ 0) :
    g * x / (1 + (g - 1) * x) - x = (g - 1) * x * (1 - x) / (1 + (g - 1) * x) := by
  grind

/-- At fixed x, the quantity t²·∂(ln P)/∂t, which is the apparent enthalpy of vaporisation divided by R, is the weighted mean of EA and EB. The weights are proportional to x·P_A^(1/m) and (1 − x)·P_B^(1/m). -/
theorem apparent_vaporisation_enthalpy_eq_weighted_mean (x t a b m EA EB : ℝ) (hx : 0 < x) (ht : 0 < t) (ha : 0 < a) (hb : 0 < b) (hm : 0 < m)
    (hEA : 0 < EA) (hEB : 0 < EB)
    (hne : x * a * exp ((-EA) / (m * t)) + (1 - x) * b * exp ((-EB) / (m * t)) ≠ 0) :
    t ^ 2 * deriv (fun t ↦ m * log (x * a * exp ((-EA) / (m * t)) + (1 - x) * b * exp ((-EB) / (m * t)))) t = (x * a * exp ((-EA) / (m * t)) * EA + (1 - x) * b * exp ((-EB) / (m * t)) * EB) / (x * a * exp ((-EA) / (m * t)) + (1 - x) * b * exp ((-EB) / (m * t))) := by
  have hder : HasDerivAt (fun t ↦ m * log (x * a * exp ((-EA) / (m * t)) + (1 - x) * b * exp ((-EB) / (m * t)))) _ t :=
    (((((hasDerivAt_const _ (-EA)).fun_div ((hasDerivAt_id' _).const_mul m) (by positivity)).exp.const_mul (x * a)).fun_add (((hasDerivAt_const _ (-EB)).fun_div ((hasDerivAt_id' _).const_mul m) (by positivity)).exp.const_mul ((1 - x) * b))).log hne).const_mul m
  rw [hder.deriv]
  field_simp
  ring

/-- For g ≠ 1, the factor 1/(y − x) in the evaporation balance d(ln N) = dx/(y − x) has the partial-fraction form [1/x + g/(1 − x)]/(g − 1). -/
theorem evaporation_balance_partial_fractions (x g : ℝ) (hx : 0 < x) (hg : 0 < g) (hne : g * x / (1 + (g - 1) * x) - x ≠ 0)
    (hne1 : 1 + (g - 1) * x ≠ 0) (hne2 : g - 1 ≠ 0) (hne3 : 1 - x ≠ 0) :
    1 / (g * x / (1 + (g - 1) * x) - x) = (1 / x + g / (1 - x)) / (g - 1) := by
  grind

/-- The derivative of ln(P/P_B) = m·ln[1 + (g − 1)x] with respect to x, multiplied by y − x, equals m(y − x)²/[x(1 − x)]. This product represents d(ln P)/d(ln N) during evaporation at constant temperature. -/
theorem log_pressure_drift_during_evaporation (x m g : ℝ) (hx : 0 < x) (hm : 0 < m) (hg : 0 < g) (hne : 1 + (g - 1) * x ≠ 0)
    (hne1 : x * (1 - x) ≠ 0) :
    deriv (fun x ↦ m * log (1 + (g - 1) * x)) x * (g * x / (1 + (g - 1) * x) - x) = m * (g * x / (1 + (g - 1) * x) - x) ^ 2 / (x * (1 - x)) := by
  have hder : HasDerivAt (fun x ↦ m * log (1 + (g - 1) * x)) _ x :=
    ((((hasDerivAt_id' _).const_mul (g - 1)).const_add 1).log hne).const_mul m
  rw [hder.deriv]
  grind

end VapourCompositionAndPressureOfA
